import Mathlib

/-!
# Derivative of the electron–proton attraction in H₂ with respect to a nuclear position, and its inversion symmetry

In H₂ with clamped protons on the z axis, the axial derivative coupling between two electronic states is the integral of their transition density times the derivative of the electron–nucleus potential with respect to a proton's position, divided by the excitation energy. The theorems concern this potential derivative, taken with the electron held fixed.

X is the axial position of a proton and is the variable of differentiation. p > 0 is the electron's distance from the axis, and y (or w) is its axial coordinate. The expression −1/√(p² + (y − X)²) is the electron's Coulomb energy in the field of that proton, divided by κ = e²/4πε₀. b > 0 is the bond length, with proton 1 at −b/2 and proton 2 at b/2. Inversion through the bond midpoint sends w to −w and leaves p unchanged. The electron–proton distances are assumed nonzero.
-/

open Real

namespace DerivativeOfTheElectronProtonAttraction

/-- For an electron off the axis, the derivative of the attraction −1/r with respect to the proton's axial position X is −(y − X)/r³, where r = √(p² + (y − X)²) is the electron–proton distance. -/
theorem coulomb_potential_deriv_nuclear_position (p y X : ℝ) (hp : 0 < p) (hne : √(p ^ 2 + (y - X) ^ 2) ≠ 0)
    (hne1 : (√(p ^ 2 + (y - X) ^ 2)) ^ 3 ≠ 0) :
    deriv (fun X ↦ (-1) / √(p ^ 2 + (y - X) ^ 2)) X = (-(y - X)) / (√(p ^ 2 + (y - X) ^ 2)) ^ 3 := by
  have hder : HasDerivAt (fun X ↦ (-1) / √(p ^ 2 + (y - X) ^ 2)) _ X :=
    (hasDerivAt_const _ (-1)).fun_div (((((hasDerivAt_id' _).const_sub y).fun_pow 2).const_add (p ^ 2)).sqrt (by positivity)) hne
  rw [hder.deriv]
  ring

/-- For an electron off the axis, the derivative of the attraction with respect to the position of proton 1 (at −b/2), with the electron at the inverted axial coordinate −w, is minus the derivative with respect to the position of proton 2 (at b/2), with the electron at w. -/
theorem inversion_swaps_nuclear_potential_derivs_with_sign_change (p b w : ℝ) (hp : 0 < p) (hb : 0 < b) (hne : √(p ^ 2 + ((-w) - (-b) / 2) ^ 2) ≠ 0)
    (hne1 : √(p ^ 2 + (w - b / 2) ^ 2) ≠ 0) :
    deriv (fun X ↦ (-1) / √(p ^ 2 + ((-w) - X) ^ 2)) ((-b) / 2) = -deriv (fun X ↦ (-1) / √(p ^ 2 + (w - X) ^ 2)) (b / 2) := by
  have hder1 : HasDerivAt (fun X ↦ (-1) / √(p ^ 2 + ((-w) - X) ^ 2)) _ ((-b) / 2) :=
    (hasDerivAt_const _ (-1)).fun_div (((((hasDerivAt_id' _).const_sub (-w)).fun_pow 2).const_add (p ^ 2)).sqrt (by positivity)) (by positivity)
  have hder2 : HasDerivAt (fun X ↦ (-1) / √(p ^ 2 + (w - X) ^ 2)) _ (b / 2) :=
    (hasDerivAt_const _ (-1)).fun_div (((((hasDerivAt_id' _).const_sub w).fun_pow 2).const_add (p ^ 2)).sqrt (by positivity)) (by positivity)
  rw [hder1.deriv, hder2.deriv]
  ring

end DerivativeOfTheElectronProtonAttraction
